import Mathlib

/-!
# Bending strain of a transistor layer between a foil and a cover

A wide sheet of foil, transistor layer and cover is bent with curvature kap > 0, the cover on the convex side. The layers are isotropic, linearly elastic, stress-free when flat and bonded without slip. Strains are small and cross-sections stay plane. The stress normal to the layers and the net force along the bend vanish.

Foil, cover and transistor layer have thicknesses ds, de, t and plane-strain moduli Ys, Ye, Yf. The theorems start from the resulting strain (tension positive) at the transistor layer's midplane:

εₘ = kap·[Ys·ds·(ds+t) − Ye·de·(de+t)] / [2(Ys·ds+Yf·t+Ye·de)].

For t = 0 this is the interface strain ε₀, which vanishes under the encapsulation rule Ys·ds² = Ye·de².

Abbreviations: eta = de/ds, chi = Ye/Ys, fr = (1−chi·eta²)/(1+chi·eta), AA = Ys·ds·(ds+t), cc = Ys·ds+Yf·t.
-/

open Real

namespace BendingStrainOfATransistorLayer

/-- For a cover of thickness eta·ds and modulus chi·Ys, the interface strain ε₀ equals the bare foil's surface strain kap·ds/2 times the factor fr = (1 − chi·eta²)/(1 + chi·eta). -/
theorem interface_strain_in_thickness_and_modulus_ratios (Ys ds kap eta chi fr : ℝ) (hYs : 0 < Ys) (hds : 0 < ds) (hkap : 0 < kap)
    (heta : 0 < eta) (hchi : 0 < chi) (efr : fr = (1 - chi * eta ^ 2) / (1 + chi * eta)) :
    kap * (Ys * ds ^ 2 - chi * Ys * (eta * ds) ^ 2) / (2 * (Ys * ds + chi * Ys * (eta * ds))) = kap * ds * fr / 2 := by
  subst efr
  field_simp

/-- At fixed modulus ratio chi, the derivative of the strain factor fr with respect to the thickness ratio eta is −chi·(1 + 2·eta + chi·eta²)/(1 + chi·eta)². -/
theorem strain_factor_deriv_thickness_ratio (eta chi : ℝ) (heta : 0 < eta) (hchi : 0 < chi) :
    deriv (fun eta ↦ (1 - chi * eta ^ 2) / (1 + chi * eta)) eta = (-chi) * (1 + 2 * eta + chi * eta ^ 2) / (1 + chi * eta) ^ 2 := by
  have hder : HasDerivAt (fun eta ↦ (1 - chi * eta ^ 2) / (1 + chi * eta)) _ eta :=
    ((((hasDerivAt_id' _).fun_pow 2).const_mul chi).const_sub 1).fun_div (((hasDerivAt_id' _).const_mul chi).const_add 1) (by positivity)
  rw [hder.deriv]
  ring

/-- If the cover obeys the encapsulation rule Ye = Ys·ds²/de², the midplane strain εₘ of a transistor layer of thickness t equals (kap·t/2)·(de − ds)/[de + ds + Yf·t·de/(Ys·ds)]. -/
theorem midplane_strain_under_encapsulation_rule (Ys Yf ds de t kap : ℝ) (hYs : 0 < Ys) (hYf : 0 < Yf) (hds : 0 < ds) (hde : 0 < de)
    (ht : 0 < t) (hkap : 0 < kap) :
    kap * (Ys * ds * (ds + t) - Ys * ds ^ 2 / de ^ 2 * de * (de + t)) / (2 * (Ys * ds + Yf * t + Ys * ds ^ 2 / de ^ 2 * de)) = kap * t / 2 * (de - ds) / (de + ds + Yf * t * de / (Ys * ds)) := by
  field_simp
  ring

/-- The partial derivative of the midplane strain εₘ with respect to the cover thickness de is −kap·Ye·[(2·de + t)·cc + Ye·de² + AA]/[2(cc + Ye·de)²]. -/
theorem midplane_strain_deriv_cover_thickness (Ys Ye Yf ds de t kap AA cc : ℝ) (hYs : 0 < Ys) (hYe : 0 < Ye) (hYf : 0 < Yf)
    (hds : 0 < ds) (hde : 0 < de) (ht : 0 < t) (hkap : 0 < kap)
    (eAA : AA = Ys * ds * (ds + t)) (ecc : cc = Ys * ds + Yf * t) :
    deriv (fun de ↦ kap * (Ys * ds * (ds + t) - Ye * de * (de + t)) / (2 * (Ys * ds + Yf * t + Ye * de))) de = (-kap) * Ye * ((2 * de + t) * cc + Ye * de ^ 2 + AA) / (2 * (cc + Ye * de) ^ 2) := by
  subst ecc eAA
  have hder : HasDerivAt (fun de ↦ kap * (Ys * ds * (ds + t) - Ye * de * (de + t)) / (2 * (Ys * ds + Yf * t + Ye * de))) _ de :=
    (((((hasDerivAt_id' _).const_mul Ye).fun_mul ((hasDerivAt_id' _).add_const t)).const_sub (Ys * ds * (ds + t))).const_mul kap).fun_div ((((hasDerivAt_id' _).const_mul Ye).const_add (Ys * ds + Yf * t)).const_mul 2) (by positivity)
  rw [hder.deriv]
  field_simp
  ring

/-- The partial derivative of the midplane strain εₘ with respect to the cover's plane-strain modulus Ye is −kap·de·[(de + t)·cc + AA]/[2(cc + Ye·de)²]. -/
theorem midplane_strain_deriv_cover_modulus (Ys Ye Yf ds de t kap AA cc : ℝ) (hYs : 0 < Ys) (hYe : 0 < Ye) (hYf : 0 < Yf)
    (hds : 0 < ds) (hde : 0 < de) (ht : 0 < t) (hkap : 0 < kap)
    (eAA : AA = Ys * ds * (ds + t)) (ecc : cc = Ys * ds + Yf * t) :
    deriv (fun Ye ↦ kap * (Ys * ds * (ds + t) - Ye * de * (de + t)) / (2 * (Ys * ds + Yf * t + Ye * de))) Ye = (-kap) * de * ((de + t) * cc + AA) / (2 * (cc + Ye * de) ^ 2) := by
  subst ecc eAA
  have hder : HasDerivAt (fun Ye ↦ kap * (Ys * ds * (ds + t) - Ye * de * (de + t)) / (2 * (Ys * ds + Yf * t + Ye * de))) _ Ye :=
    (((((hasDerivAt_id' _).mul_const de).mul_const (de + t)).const_sub (Ys * ds * (ds + t))).const_mul kap).fun_div ((((hasDerivAt_id' _).mul_const de).const_add (Ys * ds + Yf * t)).const_mul 2) (by positivity)
  rw [hder.deriv]
  field_simp
  ring

/-- At the cover modulus Ye = Ys·ds²/de² given by the encapsulation rule, the first-order change of the interface strain per fractional change of that modulus, Ye·∂ε₀/∂Ye, equals −kap·ds·de/[2(ds + de)]. -/
theorem interface_strain_sensitivity_to_cover_modulus_at_rule (Ys ds de kap : ℝ) (hYs : 0 < Ys) (hds : 0 < ds) (hde : 0 < de) (hkap : 0 < kap) :
    Ys * ds ^ 2 / de ^ 2 * deriv (fun Ye ↦ kap * (Ys * ds ^ 2 - Ye * de ^ 2) / (2 * (Ys * ds + Ye * de))) (Ys * ds ^ 2 / de ^ 2) = (-kap) * ds * de / (2 * (ds + de)) := by
  have hder : HasDerivAt (fun Ye ↦ kap * (Ys * ds ^ 2 - Ye * de ^ 2) / (2 * (Ys * ds + Ye * de))) _ (Ys * ds ^ 2 / de ^ 2) :=
    ((((hasDerivAt_id' _).mul_const (de ^ 2)).const_sub (Ys * ds ^ 2)).const_mul kap).fun_div ((((hasDerivAt_id' _).mul_const de).const_add (Ys * ds)).const_mul 2) (by positivity)
  rw [hder.deriv]
  field_simp
  ring

end BendingStrainOfATransistorLayer
